import Mathlib

/-!
# Electron shells with uniform pair repulsion: removal–addition gap and dielectric host

Electrons occupy a shell of spin-orbitals with the common level e1, and every pair of electrons repels with the same energy u. En is the energy of the shell with n electrons. The gap is the ionization energy minus the electron affinity, with the nuclei held fixed. It equals the sum of the lowest energies with one electron more and one electron less, minus twice the lowest energy at the original electron number. A closed shell holds mm electrons, one in each of its spin-orbitals; a further electron enters a higher shell with the level e2 and meets the same pair repulsion u. The target is neutral when its shell holds m0 electrons. A linear dielectric host around the spherical target lowers the energy by p·(n − m0)², so p is the lowering for a singly charged target.
-/

open Real

namespace ElectronShellsWithUniformPairRepulsion

/-- For the shell energy e1·n + u·n(n − 1)/2, the second difference with respect to electron number is u. This is the gap of a partly filled shell. -/
theorem partly_filled_shell_gap_eq_pair_repulsion (n e1 u En : ℝ) (eEn : En = e1 * n + u * n * (n - 1) / 2) :
    e1 * (n + 1) + u * (n + 1) * (n + 1 - 1) / 2 + (e1 * (n - 1) + u * (n - 1) * (n - 1 - 1) / 2) - 2 * En = u := by
  subst eEn
  ring

/-- For a closed shell of mm electrons whose next electron enters the level e2, the second difference of the energy is the level spacing e2 − e1 plus the pair repulsion u. -/
theorem closed_shell_gap_eq_level_spacing_add_repulsion (e1 e2 u mm : ℝ) :
    e1 * mm + e2 + u * mm * (mm + 1) / 2 + e1 * (mm - 1) + u * (mm - 1) * (mm - 2) / 2 - 2 * (e1 * mm + u * mm * (mm - 1) / 2) = e2 - e1 + u := by
  ring

/-- The shell energy lowered by p·(n − m0)² has the form of a shell energy with the level e1 + (2·m0 − 1)·p and the pair repulsion u − 2·p, apart from the constant −p·m0². -/
theorem host_energy_absorbed_in_level_and_repulsion (n e1 u p m0 En : ℝ) (eEn : En = e1 * n + u * n * (n - 1) / 2) :
    En - p * (n - m0) ^ 2 = (e1 + (2 * m0 - 1) * p) * n + (u - 2 * p) * n * (n - 1) / 2 - p * m0 ^ 2 := by
  subst eEn
  ring

end ElectronShellsWithUniformPairRepulsion
